import Mathlib

/-!
# Flight lengths in Knudsen flow through a flat slit: two antiderivatives

A gas flows steadily through a slit between two parallel plates of infinite width. Molecules do not collide with one another, fly in straight lines, and are re-emitted from the walls according to the cosine law. All distances are in units of the gap between the plates.

The variable u is the displacement along the slit during one flight from plate to plate, and rr = √(1 + u²). The cosine law gives u the probability density K(u) = 1/(2·rr³). The variable x is a distance along the slit, and Sx = (1 − x/√(1 + x²))/2 is the probability of a forward displacement greater than x. These expressions for K and Sx are taken as given. The theorems verify antiderivatives used to normalize K and to find the fraction of molecules that cross the slit without touching a plate.
-/

open Real

namespace FlightLengthsInKnudsenFlowThrough

/-- For u > 0, the derivative of u/√(1 + u²) with respect to u is 1/rr³, which is twice the probability density of the displacement u. -/
theorem antiderivative_of_twice_flight_density (u rr : ℝ) (hu : 0 < u) (err : rr = √(1 + u ^ 2)) :
    deriv (fun u ↦ u / √(1 + u ^ 2)) u = 1 / rr ^ 3 := by
  subst err
  have hder : HasDerivAt (fun u ↦ u / √(1 + u ^ 2)) _ u :=
    (hasDerivAt_id' _).fun_div ((((hasDerivAt_id' _).fun_pow 2).const_add 1).sqrt (by positivity)) (by positivity)
  rw [hder.deriv]
  field_simp
  rw [Real.sq_sqrt (by positivity)]
  ring

/-- For x > 0, the derivative of √(1 + x²) − x with respect to x is −2·Sx, where Sx is the probability of a forward displacement greater than x. -/
theorem antiderivative_of_minus_twice_flight_tail_probability (x Sx : ℝ) (hx : 0 < x) (eSx : Sx = (1 - x / √(1 + x ^ 2)) / 2) :
    deriv (fun x ↦ √(1 + x ^ 2) - x) x = (-2) * Sx := by
  subst eSx
  have hder : HasDerivAt (fun x ↦ √(1 + x ^ 2) - x) _ x :=
    ((((hasDerivAt_id' _).fun_pow 2).const_add 1).sqrt (by positivity)).fun_sub (hasDerivAt_id' _)
  rw [hder.deriv]
  ring

end FlightLengthsInKnudsenFlowThrough
